import Mathlib

/-!
# Young's modulus and strain energy of a two-dimensional electron crystal

Classical electrons form a triangular lattice at a fixed height above a conducting gate. The height is small compared with the lattice spacing, so the electrons repel each other with an energy proportional to 1/r³ at distance r. For small strains u_xx, u_yy and u_xy, the elastic energy per unit area is ½λ(u_xx + u_yy)² + μ(u_xx² + u_yy² + 2u_xy²). Here mu is the shear modulus μ and lam is the coefficient λ; both are positive. For the static lattice with this interaction, λ = 9μ. Ysym is the two-dimensional Young's modulus, 4μ(μ + λ)/(2μ + λ), and psi is the strain u_yy imposed along y.
-/

open Real

namespace YoungSModulusAndStrainEnergy

/-- When λ = 9μ, the two-dimensional Young's modulus 4μ(μ + λ)/(2μ + λ) equals 40/11 of the shear modulus. -/
theorem young_modulus_eq_forty_elevenths_shear_modulus (mu : ℝ) (hmu : 0 < mu) :
    4 * mu * (mu + 9 * mu) / (2 * mu + 9 * mu) = 40 * mu / 11 := by
  field_simp
  ring

/-- With strain psi along y, strain −λ psi/(λ + 2μ) along x and no shear strain u_xy, the elastic energy per unit area is half the Young's modulus times psi squared. -/
theorem strain_energy_eq_half_young_modulus_mul_strain_sq (lam mu psi Ysym : ℝ) (hlam : 0 < lam) (hmu : 0 < mu)
    (eYsym : Ysym = 4 * mu * (mu + lam) / (2 * mu + lam)) :
    lam / 2 * ((-lam) * psi / (lam + 2 * mu) + psi) ^ 2 + mu * (((-lam) * psi / (lam + 2 * mu)) ^ 2 + psi ^ 2) = Ysym * psi ^ 2 / 2 := by
  subst eYsym
  field_simp
  ring

end YoungSModulusAndStrainEnergy
